import Mathlib

/-!
# Two-level perturbation theory: convergence radius, avoided crossing and a model of lead

Two orthonormal states have diagonal energy gap D>0 and coupling d>0. Rayleigh–Schrödinger perturbation theory uses H₀+zV, with H₀=diag(0, Dl) and V=[[0, d], [d, −g]]. Here z is the perturbation strength (physically 1), and g is the amount by which the zeroth-order gap Dl=D+g overestimates D. For real z the squared distance between the levels is the discriminant Q(z)=(Dl−gz)²+4d²z²; the physical splitting is W=√(D²+4d²).

Taken as given: the energy series has convergence radius R=|D+g|/√(g²+4d²), and Jacobi iteration (correcting the eigenvector by the residual divided by Dl) converges locally to the lower level when 2·Dl>W.

Lead is modelled by the J=0 states (6p₁/₂)² and (6p₃/₂)², with a frozen core and one radial function. With zz the spin–orbit constant ζ, ff the Slater–Condon parameter F₂=F⁽²⁾/25, and H₀ the spin–orbit part, Dl=3·zz, D=3·zz+5·ff and d=5√2·ff.
-/

open Real

namespace TwoLevelPerturbationTheoryConvergenceRadius

/-- The numerator (D+g)² of the squared convergence radius R², minus its denominator g²+4d², equals D(D+2g)−4d². -/
theorem radius_sq_numerator_sub_denominator (g D d : ℝ) (hD : 0 < D) (hd : 0 < d) :
    (D + g) ^ 2 - (g ^ 2 + 4 * d ^ 2) = D * (D + 2 * g) - 4 * d ^ 2 := by
  ring

/-- For a positive zeroth-order gap Dl and real z, the squared distance between the levels is Q(z) = (g²+4d²)(z−zₐ)² + 4d²·Dl²/(g²+4d²), where zₐ = g·Dl/(g²+4d²). -/
theorem discriminant_completed_square (z g d Dl : ℝ) (hd : 0 < d) (hDl : 0 < Dl) (hne : g ^ 2 + 4 * d ^ 2 ≠ 0) :
    (Dl - g * z) ^ 2 + 4 * d ^ 2 * z ^ 2 = (g ^ 2 + 4 * d ^ 2) * (z - g * Dl / (g ^ 2 + 4 * d ^ 2)) ^ 2 + 4 * d ^ 2 * Dl ^ 2 / (g ^ 2 + 4 * d ^ 2) := by
  field_simp
  ring

/-- In the lead model, the difference (2·Dl)²−W² between the squares of the two sides of the Jacobi convergence condition equals 3(9ζ²−10ζF₂−75F₂²). -/
theorem lead_doubled_gap_sq_sub_splitting_sq (zz ff : ℝ) (hzz : 0 < zz) (hff : 0 < ff) :
    (6 * zz) ^ 2 - ((3 * zz + 5 * ff) ^ 2 + 4 * (5 * √2 * ff) ^ 2) = 3 * (9 * zz ^ 2 - 10 * zz * ff - 75 * ff ^ 2) := by
  field_simp
  rw [Real.sq_sqrt (by positivity)]
  ring

end TwoLevelPerturbationTheoryConvergenceRadius
